import Mathlib

/-!
# Thermal step response of a die on a joint: kernel, boundary condition and mean time constant

A die (thickness L, conductivity k, heat capacity per volume c) rests on a joint (thickness d, resistance times area r) over an isothermal base. Conduction is linear and one-dimensional, with constant properties. After a power step at t = 0, each mode with time constant τ rises as 1 − exp(−t/τ); logarithmic time is x = ln(t/τ).

Here b = kr/L is the ratio of joint to die resistance, xi is depth divided by L, and q = √(sτ_d), with Laplace variable s and τ_d = cL²/k. A joint storing no heat imposes T + b·∂T/∂xi = 0 on the temperature rise T at xi = 1. For joint heat capacity per volume c_j, kap = c_j·d/(cL), and the resistance-weighted mean time constant is taken as τ_d(b² + b + 1/3 + kap·b²/3)/(1 + b).
-/

open Real

namespace ThermalStepResponseOfADie

/-- The derivative of a single mode's normalized step response, 1 − exp(−eˣ), with respect to logarithmic time x is the kernel w(x) = exp(x − eˣ). -/
theorem log_time_slope_of_mode_eq_kernel (x : ℝ) :
    deriv (fun x ↦ 1 - exp (-exp x)) x = exp (x - exp x) := by
  have hder : HasDerivAt (fun x ↦ 1 - exp (-exp x)) _ x :=
    (hasDerivAt_id' _).exp.fun_neg.exp.const_sub 1
  rw [hder.deriv]
  simp only [Real.exp_add, Real.exp_sub, Real.exp_neg]
  field_simp

/-- The kernel w(x) = exp(x − eˣ) satisfies w′(x) = (1 − eˣ)·w(x). -/
theorem kernel_deriv_eq_one_sub_exp_mul_kernel (x : ℝ) :
    deriv (fun x ↦ exp (x - exp x)) x = (1 - exp x) * exp (x - exp x) := by
  have hder : HasDerivAt (fun x ↦ exp (x - exp x)) _ x :=
    ((hasDerivAt_id' _).fun_sub (hasDerivAt_id' _).exp).exp
  rw [hder.deriv]
  ring

/-- For positive b and q, the Laplace-domain profile T(xi) = b·q·cosh(q(1 − xi)) + sinh(q(1 − xi)) satisfies the joint's boundary condition T + b·∂T/∂xi = 0 at xi = 1. The equation is written with 1 added to both sides. -/
theorem laplace_profile_satisfies_joint_boundary_condition (b q : ℝ) (hb : 0 < b) (hq : 0 < q) :
    b * q * cosh (q * (1 - 1)) + sinh (q * (1 - 1)) + b * deriv (fun xi ↦ b * q * cosh (q * (1 - xi)) + sinh (q * (1 - xi))) 1 + 1 = 1 := by
  have hder : HasDerivAt (fun xi ↦ b * q * cosh (q * (1 - xi)) + sinh (q * (1 - xi))) _ 1 :=
    ((((hasDerivAt_id' _).const_sub 1).const_mul q).cosh.const_mul (b * q)).fun_add (((hasDerivAt_id' _).const_sub 1).const_mul q).sinh
  rw [hder.deriv]
  norm_num

/-- For positive b and kap, the ratio of the expressions for the mean time constant with and without the joint's heat capacity, (b² + b + 1/3 + kap·b²/3)/(b² + b + 1/3), equals 1 + kap/(3 + 3/b + 1/b²). -/
theorem mean_time_constant_ratio_with_joint_capacity (b kap : ℝ) (hb : 0 < b) (hkap : 0 < kap) :
    (b ^ 2 + b + 1 / 3 + kap * b ^ 2 / 3) / (b ^ 2 + b + 1 / 3) = 1 + kap / (3 + 3 / b + 1 / b ^ 2) := by
  field_simp

end ThermalStepResponseOfADie
